import Mathlib

/-!
# Surface temperature response of a cooled die to a harmonic heat pattern

A die of thickness d and uniform thermal conductivity k carries steady heat conduction, with insulated side walls. Heat enters through the top face as a harmonic pattern of in-plane wavenumber s > 0 and flux amplitude q. At each point of the lower face, the outgoing flux is h times the local temperature excess over the coolant. The depth z runs downward from the top face, z = 0, to the lower face, z = d.

G is the surface response: the amplitude of the temperature excess at the top face divided by q. It is written as G = N0/(k·s·D0), with N0 = k·s·cosh(s·d) + h·sinh(s·d) and D0 = h·cosh(s·d) + k·s·sinh(s·d). For a die that conducts differently in the two directions, k1 is the vertical and k2 the in-plane conductivity.
-/

open Real

namespace SurfaceTemperatureResponseOfACooled

/-- For the given temperature profile, the downward conductive flux at the top face has the amplitude q. -/
theorem top_face_flux_eq_applied_flux (k h s d q : ℝ) (hk : 0 < k) (hh : 0 < h) (hs : 0 < s) (hd : 0 < d) (hq : 0 < q) :
    (-k) * deriv (fun z ↦ q * (k * s * cosh (s * (d - z)) + h * sinh (s * (d - z))) / (k * s * (h * cosh (s * d) + k * s * sinh (s * d)))) 0 = q := by
  have hder : HasDerivAt (fun z ↦ q * (k * s * cosh (s * (d - z)) + h * sinh (s * (d - z))) / (k * s * (h * cosh (s * d) + k * s * sinh (s * d)))) _ 0 :=
    ((((((hasDerivAt_id' _).const_sub d).const_mul s).cosh.const_mul (k * s)).fun_add ((((hasDerivAt_id' _).const_sub d).const_mul s).sinh.const_mul h)).const_mul q).div_const (k * s * (h * cosh (s * d) + k * s * sinh (s * d)))
  rw [hder.deriv]
  field_simp
  ring

/-- For the same profile, the downward conductive flux amplitude at the lower face equals h times the amplitude of the temperature excess there. -/
theorem lower_face_flux_eq_h_mul_temperature (k h s d q : ℝ) (hk : 0 < k) (hh : 0 < h) (hs : 0 < s) (hd : 0 < d) (hq : 0 < q) :
    (-k) * deriv (fun z ↦ q * (k * s * cosh (s * (d - z)) + h * sinh (s * (d - z))) / (k * s * (h * cosh (s * d) + k * s * sinh (s * d)))) d = h * (q * (k * s * cosh (s * (d - d)) + h * sinh (s * (d - d))) / (k * s * (h * cosh (s * d) + k * s * sinh (s * d)))) := by
  have hder : HasDerivAt (fun z ↦ q * (k * s * cosh (s * (d - z)) + h * sinh (s * (d - z))) / (k * s * (h * cosh (s * d) + k * s * sinh (s * d)))) _ d :=
    ((((((hasDerivAt_id' _).const_sub d).const_mul s).cosh.const_mul (k * s)).fun_add ((((hasDerivAt_id' _).const_sub d).const_mul s).sinh.const_mul h)).const_mul q).div_const (k * s * (h * cosh (s * d) + k * s * sinh (s * d)))
  rw [hder.deriv]
  simp
  ring

/-- At the top face, the temperature profile takes the value q times G. -/
theorem top_face_temperature_eq_flux_mul_response (k h s d q D0 N0 G : ℝ) (hk : 0 < k) (hh : 0 < h) (hs : 0 < s) (hd : 0 < d) (hq : 0 < q)
    (eD0 : D0 = h * cosh (s * d) + k * s * sinh (s * d))
    (eN0 : N0 = k * s * cosh (s * d) + h * sinh (s * d)) (eG : G = N0 / (k * s * D0)) :
    q * (k * s * cosh (s * (d - 0)) + h * sinh (s * (d - 0))) / (k * s * (h * cosh (s * d) + k * s * sinh (s * d))) = q * G := by
  subst eG eN0 eD0
  ring

/-- The surface response G can be written with tanh(s·d) as its only hyperbolic function. -/
theorem surface_response_tanh_form (k h s d D0 N0 G : ℝ) (hk : 0 < k) (hh : 0 < h) (hs : 0 < s) (hd : 0 < d)
    (eD0 : D0 = h * cosh (s * d) + k * s * sinh (s * d))
    (eN0 : N0 = k * s * cosh (s * d) + h * sinh (s * d)) (eG : G = N0 / (k * s * D0)) :
    G = (k * s + h * tanh (s * d)) / (k * s * (h + k * s * tanh (s * d))) := by
  subst eG eN0 eD0
  rw [Real.tanh_eq_sinh_div_cosh]
  field_simp

/-- The derivative of the surface response with respect to the die thickness d equals 1/k − k·s²·G². -/
theorem deriv_surface_response_wrt_thickness (k h s d D0 N0 G : ℝ) (hk : 0 < k) (hh : 0 < h) (hs : 0 < s) (hd : 0 < d)
    (eD0 : D0 = h * cosh (s * d) + k * s * sinh (s * d))
    (eN0 : N0 = k * s * cosh (s * d) + h * sinh (s * d)) (eG : G = N0 / (k * s * D0)) :
    deriv (fun d ↦ (k * s * cosh (s * d) + h * sinh (s * d)) / (k * s * (h * cosh (s * d) + k * s * sinh (s * d)))) d = 1 / k - k * s ^ 2 * G ^ 2 := by
  subst eG eN0 eD0
  have hder : HasDerivAt (fun d ↦ (k * s * cosh (s * d) + h * sinh (s * d)) / (k * s * (h * cosh (s * d) + k * s * sinh (s * d)))) _ d :=
    ((((hasDerivAt_id' _).const_mul s).cosh.const_mul (k * s)).fun_add (((hasDerivAt_id' _).const_mul s).sinh.const_mul h)).fun_div (((((hasDerivAt_id' _).const_mul s).cosh.const_mul h).fun_add (((hasDerivAt_id' _).const_mul s).sinh.const_mul (k * s))).const_mul (k * s)) (by positivity)
  rw [hder.deriv]
  field_simp
  ring

/-- The surface response differs from 1/h by (h² − k²s²)·sinh(s·d)/(h·k·s·D0). -/
theorem surface_response_sub_inv_h (k h s d D0 N0 G : ℝ) (hk : 0 < k) (hh : 0 < h) (hs : 0 < s) (hd : 0 < d)
    (eD0 : D0 = h * cosh (s * d) + k * s * sinh (s * d))
    (eN0 : N0 = k * s * cosh (s * d) + h * sinh (s * d)) (eG : G = N0 / (k * s * D0)) :
    G - 1 / h = (h ^ 2 - k ^ 2 * s ^ 2) * sinh (s * d) / (h * k * s * D0) := by
  subst eG eN0 eD0
  field_simp
  ring

/-- At the wavenumber s = h/k, the surface response is 1/h for every die thickness d. -/
theorem surface_response_at_threshold_wavenumber (k h d : ℝ) (hk : 0 < k) (hh : 0 < h) (hd : 0 < d) :
    (k * (h / k) * cosh (h / k * d) + h * sinh (h / k * d)) / (k * (h / k) * (h * cosh (h / k * d) + k * (h / k) * sinh (h / k * d))) = 1 / h := by
  field_simp

/-- For a die with vertical conductivity k1 and in-plane conductivity k2, the surface response at the wavenumber h/√(k1·k2) is 1/h for every thickness d. -/
theorem anisotropic_surface_response_at_threshold_wavenumber (h d k1 k2 : ℝ) (hh : 0 < h) (hd : 0 < d) (hk1 : 0 < k1) (hk2 : 0 < k2) :
    (√(k1 * k2) * (h / √(k1 * k2)) + h * tanh (h / √(k1 * k2) * d * √(k2 / k1))) / (√(k1 * k2) * (h / √(k1 * k2)) * (h + √(k1 * k2) * (h / √(k1 * k2)) * tanh (h / √(k1 * k2) * d * √(k2 / k1)))) = 1 / h := by
  rw [Real.tanh_eq_sinh_div_cosh]
  field_simp

end SurfaceTemperatureResponseOfACooled
